import Mathlib

/-!
# Switching a long-base p⁺n diode: step-response exponents and stored charge

A long-base p⁺n diode carries a steady forward current I_F until time zero, then a constant reverse current −I_R. Excess holes in the base diffuse with coefficient D and recombine with lifetime τ. Injection is low, and the terminal current is the hole diffusion current at the junction edge.

Here x is the depth into the base divided by the diffusion length √(Dτ), and th is the time divided by τ. The scaled hole density's response to a unit current step is ½[exp(−x)·erfc(aa) − exp(x)·erfc(bb)], with aa = x/(2√th) − √th and bb = x/(2√th) + √th. Its derivatives contain the factor Ek = exp(−th − x²/(4·th)).

The current ratio is rr = I_R/I_F, and Qsc = (1 + rr)·exp(−th) − rr is the stored excess hole charge divided by its forward steady value τ·I_F.
-/

open Real

namespace SwitchingALongBasePN

/-- At positive scaled depth x and scaled time th, the exponential exp(−x − aa²) equals the factor Ek. -/
theorem exp_neg_depth_sub_aa_sq_eq_common_factor (x th Ek aa : ℝ) (hx : 0 < x) (hth : 0 < th) (eEk : Ek = exp ((-th) - x ^ 2 / (4 * th)))
    (eaa : aa = x / (2 * √th) - √th) :
    exp ((-x) - aa ^ 2) = Ek := by
  subst eaa eEk
  field_simp
  rw [Real.sq_sqrt (by positivity)]
  ring

/-- At positive scaled depth x and scaled time th, the exponential exp(x − bb²) equals the factor Ek. -/
theorem exp_depth_sub_bb_sq_eq_common_factor (x th Ek bb : ℝ) (hx : 0 < x) (hth : 0 < th) (eEk : Ek = exp ((-th) - x ^ 2 / (4 * th)))
    (ebb : bb = x / (2 * √th) + √th) :
    exp (x - bb ^ 2) = Ek := by
  subst ebb eEk
  field_simp
  rw [Real.sq_sqrt (by positivity)]
  ring

/-- For positive scaled time and current ratio, the scaled stored charge Qsc = (1 + rr)·exp(−th) − rr satisfies the charge balance dQsc/dth = −rr − Qsc. -/
theorem scaled_charge_satisfies_charge_balance (th rr Qsc : ℝ) (hth : 0 < th) (hrr : 0 < rr) (eQsc : Qsc = (1 + rr) * exp (-th) - rr) :
    deriv (fun th ↦ (1 + rr) * exp (-th) - rr) th = (-rr) - Qsc := by
  subst eQsc
  have hder : HasDerivAt (fun th ↦ (1 + rr) * exp (-th) - rr) _ th :=
    ((hasDerivAt_id' _).fun_neg.exp.const_mul (1 + rr)).sub_const rr
  rw [hder.deriv]
  ring

/-- At the switching instant th = 0, the scaled stored charge (1 + rr)·exp(−th) − rr equals 1 for any positive current ratio rr. -/
theorem scaled_charge_eq_one_at_switching (rr : ℝ) (hrr : 0 < rr) :
    (1 + rr) * exp (-0) - rr = 1 := by
  norm_num

end SwitchingALongBasePN
